import Mathlib

/-!
# Logarithmic slope of the mole-fraction product for MₘSnₙ and AuSn₄ dissolving in liquid tin

A solid compound MₘSnₙ of fixed composition dissolves in a binary liquid of tin and a metal M, releasing m atoms of M and n atoms of tin per formula unit. In the theorems, x is the mole fraction of dissolved M and 1 − x is that of tin. M is assumed to obey Henry's law and tin Raoult's law. At saturation, the mole-fraction product xᵐ(1 − x)ⁿ then equals the solubility product K, which depends on temperature but not on x. For AuSn₄, M is gold, m = 1 and n = 4, so the mole-fraction product is x(1 − x)⁴. The theorems compute the logarithmic slope of the mole-fraction product, that is, x times the derivative of its logarithm with respect to x. Here log is the natural logarithm and deriv is the derivative with respect to x.
-/

open Real

namespace LogarithmicSlopeOfTheMoleFraction

/-- For positive m and n and a mole fraction 0 < x < 1, x times the derivative with respect to x of m ln x + n ln(1 − x), the logarithm of the mole-fraction product of MₘSnₙ, equals (m − (m + n)x)/(1 − x). -/
theorem log_slope_of_mole_fraction_product (x m n : ℝ) (hx : 0 < x) (hm : 0 < m) (hn : 0 < n) (hne : 1 - x ≠ 0) :
    x * deriv (fun x ↦ m * log x + n * log (1 - x)) x = (m - (m + n) * x) / (1 - x) := by
  have hder : HasDerivAt (fun x ↦ m * log x + n * log (1 - x)) _ x :=
    (((hasDerivAt_id' _).log (by positivity)).const_mul m).fun_add ((((hasDerivAt_id' _).const_sub 1).log hne).const_mul n)
  rw [hder.deriv]
  field_simp
  ring

/-- For a gold mole fraction 0 < x < 1, the mole-fraction product x(1 − x)⁴ of AuSn₄ has logarithmic slope (1 − 5x)/(1 − x). This slope is x times the derivative of the product with respect to x, divided by the product. -/
theorem log_slope_of_gold_tin_mole_fraction_product (x : ℝ) (hx : 0 < x) (hne : x * (1 - x) ^ 4 ≠ 0) (hne1 : 1 - x ≠ 0) :
    x * deriv (fun x ↦ x * (1 - x) ^ 4) x / (x * (1 - x) ^ 4) = (1 - 5 * x) / (1 - x) := by
  have hder : HasDerivAt (fun x ↦ x * (1 - x) ^ 4) _ x :=
    (hasDerivAt_id' _).fun_mul (((hasDerivAt_id' _).const_sub 1).fun_pow 4)
  rw [hder.deriv]
  field_simp
  ring

end LogarithmicSlopeOfTheMoleFraction
